import Mathlib

/-!
# Rotation that joins two 90° domains of a tetragonal crystal

Two 90° domains of a tetragonal crystal such as BaTiO₃ meet at a sharp, coherent, stress-free wall, the (101) plane of the cubic reference lattice. The positive lengths sa and sc are the tetragonal lattice constants a and c. The c axis lies along z in domain 1 and along x in domain 2. The wall is spanned by the common cell edge along y and by a face diagonal, which is (a, 0, −c) in domain 1 and (c, 0, −a) in the unrotated domain 2. A rotation of domain 2 about y through an angle θ makes these diagonals coincide. The real numbers cth and sth stand for cos θ and sin θ. Their expressions, cth = 2ac/(a² + c²) and sth = (c² − a²)/(a² + c²), come from the scalar and vector products of the diagonals and are taken as hypotheses.
-/

open Real

namespace RotationThatJoinsTwoDomainsOf

/-- The expressions 2ac/(a² + c²) and (c² − a²)/(a² + c²) for the cosine and sine of the rotation angle between the domains have squares that sum to one. -/
theorem domain_rotation_cos_sq_add_sin_sq_eq_one (sa sc cth sth : ℝ) (hsa : 0 < sa) (hsc : 0 < sc)
    (ecth : cth = 2 * sa * sc / (sa ^ 2 + sc ^ 2))
    (esth : sth = (sc ^ 2 - sa ^ 2) / (sa ^ 2 + sc ^ 2)) :
    cth ^ 2 + sth ^ 2 = 1 := by
  subst esth ecth
  field_simp
  ring

/-- With these expressions for the cosine and sine, the ratio sin θ/(1 + cos θ), which is the tangent of half the rotation angle, equals (c − a)/(c + a). -/
theorem domain_rotation_half_angle_ratio (sa sc cth sth : ℝ) (hsa : 0 < sa) (hsc : 0 < sc)
    (ecth : cth = 2 * sa * sc / (sa ^ 2 + sc ^ 2))
    (esth : sth = (sc ^ 2 - sa ^ 2) / (sa ^ 2 + sc ^ 2)) :
    sth / (1 + cth) = (sc - sa) / (sc + sa) := by
  subst esth ecth
  field_simp
  ring

end RotationThatJoinsTwoDomainsOf
